import Mathlib

/-!
# Hydrogen-to-carbon ratio of the surface residue during methane release from a metal precursor

A metal precursor such as Ru(EtCp)₂ (EtCp = ethylcyclopentadienyl) adsorbs on a surface, and its ligands give off methane. The ligands are the only source of carbon and hydrogen, and CH₄ is the only product that leaves.

Here cc and hh are the numbers of carbon and hydrogen atoms in all ligands of one metal atom (14 and 18 for Ru(EtCp)₂). The variable m is the number of methane molecules released per deposited metal atom, an average treated as continuous. Each CH₄ removes one carbon and four hydrogen atoms, so the residue holds cc − m carbon and hh − 4m hydrogen atoms per metal atom. For m < cc its atomic H/C ratio is r = (hh − 4m)/(cc − m). The H/C ratio of methane is 4. Both theorems assume that cc, hh and m are positive and that cc − m ≠ 0.
-/

open Real

namespace HydrogenToCarbonRatioOfThe

/-- The derivative of the residue's H/C ratio r = (hh − 4m)/(cc − m) with respect to the methane released per metal atom, m, equals (r − 4)/(cc − m). -/
theorem residue_ratio_satisfies_rate_equation_in_methane_released (cc hh m : ℝ) (hcc : 0 < cc) (hhh : 0 < hh) (hm : 0 < m) (hne : cc - m ≠ 0) :
    deriv (fun m ↦ (hh - 4 * m) / (cc - m)) m = ((hh - 4 * m) / (cc - m) - 4) / (cc - m) := by
  have hder : HasDerivAt (fun m ↦ (hh - 4 * m) / (cc - m)) _ m :=
    (((hasDerivAt_id' _).const_mul 4).const_sub hh).fun_div ((hasDerivAt_id' _).const_sub cc) hne
  rw [hder.deriv]
  field_simp
  ring

/-- Methane's H/C ratio 4 plus the offset (hh − 4·cc)/(cc − m) equals the residue's H/C ratio (hh − 4m)/(cc − m). -/
theorem four_plus_offset_eq_residue_ratio (cc hh m : ℝ) (hcc : 0 < cc) (hhh : 0 < hh) (hm : 0 < m) (hne : cc - m ≠ 0) :
    4 + (hh - 4 * cc) / (cc - m) = (hh - 4 * m) / (cc - m) := by
  field_simp
  ring

end HydrogenToCarbonRatioOfThe
